import Mathlib

/-!
# Stationary point and energy of one Jahn–Teller mode component in a C₆₀ anion

In a C₆₀ anion, electrons in a threefold level couple linearly to a fivefold harmonic mode with coordinates Q₁, …, Q₅. The problem is static: the nuclear kinetic energy is omitted. For a fixed electronic state, the mean energy is a sum of five terms, one per coordinate, each of the form Ks·t²/2 − gs·ra·t. Here t is the coordinate Q_μ of the chosen component, Ks > 0 is its stiffness, and gs > 0 is the coupling constant. The real number ra is f_μ = tr(Λ_μ ρ), where Λ_μ is the real symmetric traceless coupling matrix of that component and ρ is the real part of the spin-summed one-electron density matrix of the level. Thus gs·ra is the force the electrons exert on the coordinate. Both theorems concern one such term, with ra held fixed.
-/

open Real

namespace StationaryPointAndEnergyOfOne

/-- For a fixed electronic state, the derivative of the energy Ks·t²/2 − gs·ra·t with respect to the mode coordinate t vanishes at t = gs·ra/Ks. -/
theorem mode_energy_stationary_at_force_over_stiffness (ra gs Ks : ℝ) (hgs : 0 < gs) (hKs : 0 < Ks) :
    deriv (fun t ↦ Ks * t ^ 2 / 2 - gs * ra * t) (gs * ra / Ks) = 0 := by
  have hder : HasDerivAt (fun t ↦ Ks * t ^ 2 / 2 - gs * ra * t) _ (gs * ra / Ks) :=
    ((((hasDerivAt_id' _).fun_pow 2).const_mul Ks).div_const 2).fun_sub ((hasDerivAt_id' _).const_mul (gs * ra))
  rw [hder.deriv]
  grind

/-- At the displacement t = gs·ra/Ks, the elastic and coupling energies of the mode component add up to −ra²·gs²/(2·Ks). -/
theorem mode_energy_at_stationary_displacement (ra gs Ks : ℝ) (hgs : 0 < gs) (hKs : 0 < Ks) :
    Ks * (gs * ra / Ks) ^ 2 / 2 - gs * ra * (gs * ra / Ks) = (-ra ^ 2) * gs ^ 2 / (2 * Ks) := by
  field_simp
  ring

end StationaryPointAndEnergyOfOne
